import Mathlib

/-!
# Conductivity of a cubic metal from its Fermi surface area: a sphere and six planes

For a cubic metal with degenerate electrons and the same mean free path ell everywhere on the Fermi surface, the linearised Boltzmann equation in the relaxation-time approximation gives the conductivity σ = q²·ell·S/(12π³·hb). Here q is the elementary charge, hb the reduced Planck constant, and S the total Fermi surface area in wave-vector space. Taking this formula as given, the theorems evaluate it algebraically in two models.

The first is a parabolic band with mass ms and relaxation time tau. Its Fermi sphere has radius k, so S = 4πk², the electron density is n = k³/(3π²), and ell = hb·k·tau/ms.

The second is a simple cubic lattice of spacing d with three cosine bands, each dispersing along one cube axis. Its Fermi surface consists of six flat squares of side 2π/d.
-/

open Real

namespace ConductivityOfACubicMetalFrom

/-- For a Fermi sphere of area 4πk², the area formula for the conductivity equals q²·ell·k²/(3π²·hb). -/
theorem area_formula_for_fermi_sphere (k q hb ell : ℝ) (hk : 0 < k) (hq : 0 < q) (hhb : 0 < hb) (hell : 0 < ell) :
    q ^ 2 * ell * 4 * π * k ^ 2 / (12 * π ^ 3 * hb) = q ^ 2 * ell * k ^ 2 / (3 * π ^ 2 * hb) := by
  field_simp
  ring

/-- For a Fermi sphere of area 4πk² with mean free path hb·k·tau/ms, the area formula equals the Drude expression n·q²·tau/ms, with n = k³/(3π²). -/
theorem area_formula_for_parabolic_band_eq_drude (k q hb ms tau : ℝ) (hk : 0 < k) (hq : 0 < q) (hhb : 0 < hb) (hms : 0 < ms)
    (htau : 0 < tau) :
    q ^ 2 * (hb * k * tau / ms) * 4 * π * k ^ 2 / (12 * π ^ 3 * hb) = k ^ 3 / (3 * π ^ 2) * q ^ 2 * tau / ms := by
  field_simp
  ring

/-- For a Fermi surface of six flat sheets, each of area (2π/d)², the area formula for the conductivity equals 2q²·ell/(π·hb·d²). -/
theorem area_formula_for_six_flat_sheets (q hb d ell : ℝ) (hq : 0 < q) (hhb : 0 < hb) (hd : 0 < d) (hell : 0 < ell) :
    q ^ 2 * ell * 6 * (2 * π / d) ^ 2 / (12 * π ^ 3 * hb) = 2 * q ^ 2 * ell / (π * hb * d ^ 2) := by
  field_simp
  ring

end ConductivityOfACubicMetalFrom
